import Mathlib

/-!
# Steady reset power of a phase-change pillar with non-uniform temperature

A phase-change pillar has cross-section A, half-height a, constant thermal conductivity kap and an insulated side wall. It is heated uniformly with Joule power q per volume. Each end meets an electrode at ambient temperature through a thermal boundary resistance r (temperature jump per heat flux). With z the axial distance from the midplane, the steady temperature rise is taken to be

θ(z) = q·a·r + q·(a² − z²)/(2·kap).

Reset means that the midplane reaches the melting point, a temperature rise dT above ambient; latent heat is omitted. Since θ is proportional to q, the steady threshold power Pss is the heating power 2·A·a·q multiplied by dT/θ(0). A uniform temperature in the pillar would give the threshold 2·A·dT/r. The Biot number is B = a/(kap·r).
-/

open Real

namespace SteadyResetPowerOfAPhase

/-- At the end z = a, the conductive heat flux −kap·dθ/dz of the steady profile equals the temperature rise θ(a) divided by the thermal boundary resistance r. -/
theorem steady_profile_satisfies_boundary_condition_at_top (a kap r q : ℝ) (ha : 0 < a) (hkap : 0 < kap) (hr : 0 < r) (hq : 0 < q) :
    (-kap) * deriv (fun z ↦ q * a * r + q * (a ^ 2 - z ^ 2) / (2 * kap)) a = (q * a * r + q * (a ^ 2 - a ^ 2) / (2 * kap)) / r := by
  have hder : HasDerivAt (fun z ↦ q * a * r + q * (a ^ 2 - z ^ 2) / (2 * kap)) _ a :=
    (((((hasDerivAt_id' _).fun_pow 2).const_sub (a ^ 2)).const_mul q).div_const (2 * kap)).const_add (q * a * r)
  rw [hder.deriv]
  field_simp
  ring

/-- The steady threshold power Pss = 2·A·a·q·dT/θ(0) equals the uniform-temperature value 2·A·dT/r divided by 1 + B/2, where B = a/(kap·r) is the Biot number. -/
theorem reset_power_eq_uniform_power_div_one_add_half_biot (a kap r q A dT Pss : ℝ) (ha : 0 < a) (hkap : 0 < kap) (hr : 0 < r) (hq : 0 < q)
    (hA : 0 < A) (hdT : 0 < dT) (hne : q * a * r + q * (a ^ 2 - 0 ^ 2) / (2 * kap) ≠ 0)
    (ePss : Pss = 2 * A * a * q * dT / (q * a * r + q * (a ^ 2 - 0 ^ 2) / (2 * kap))) :
    Pss = 2 * A * dT / r / (1 + a / (2 * kap * r)) := by
  subst ePss
  grind

end SteadyResetPowerOfAPhase
